import Mathlib

/-!
# Fold of the equilibrium of an elastic line between unequal wet gaps

Long elastic lines of height H, clamped to a rigid base, stand between liquid-filled gaps of alternating widths s₁ < s₂. Each bends as an Euler–Bernoulli beam of bending stiffness D under the difference of Laplace pressures (surface tension γ, contact angle θ, walls taken as vertical at the menisci). Neighbours bend as mirror images, with tip deflection δ toward the narrower gap.

Define the mean gap s = (s₁ + s₂)/2, the asymmetry ε = (s₂ − s₁)/(2s) and the capillary load K = γH⁴cos θ/(Ds²). The equilibrium equation, taken as given, is ε = x − Kx/(1 − x²), where x = ε + 2δ/s is the asymmetry of the deformed gaps. The equilibrium branch ends in a fold where the x-derivative of the right side vanishes at fixed K. In the theorems, x is the fold position, and Kf and ef are the corresponding values of K and ε.
-/

open Real

namespace FoldOfTheEquilibriumOfAn

/-- For x > 0 with 1 − x² ≠ 0, the load Kf = (1 − x²)²/(1 + x²) times the derivative of x/(1 − x²) with respect to x equals 1. This is the fold condition that x − Kx/(1 − x²) be stationary in x at fixed K = Kf. -/
theorem fold_load_satisfies_stationarity_condition (x Kf : ℝ) (hx : 0 < x) (hne : 1 - x ^ 2 ≠ 0) (eKf : Kf = (1 - x ^ 2) ^ 2 / (1 + x ^ 2)) :
    Kf * deriv (fun x ↦ x / (1 - x ^ 2)) x = 1 := by
  subst eKf
  have hder : HasDerivAt (fun x ↦ x / (1 - x ^ 2)) _ x :=
    (hasDerivAt_id' _).fun_div (((hasDerivAt_id' _).fun_pow 2).const_sub 1) hne
  rw [hder.deriv]
  field_simp
  ring

/-- For x > 0 with 1 − x² ≠ 0, the load Kf = (1 − x²)²/(1 + x²) and the asymmetry ef = 2x³/(1 + x²) satisfy the equilibrium equation x − Kf·x/(1 − x²) = ef. -/
theorem fold_load_and_asymmetry_satisfy_equilibrium (x Kf ef : ℝ) (hx : 0 < x) (hne : 1 - x ^ 2 ≠ 0)
    (eKf : Kf = (1 - x ^ 2) ^ 2 / (1 + x ^ 2)) (eef : ef = 2 * x ^ 3 / (1 + x ^ 2)) :
    x - Kf * x / (1 - x ^ 2) = ef := by
  subst eef eKf
  field_simp
  ring

end FoldOfTheEquilibriumOfAn
